import Mathlib

/-!
# Silicate and silica formation from an oxide film on silicon

An oxide film MOₓ (1 mol M) on s mol Si exchanges oxygen with an ideal gas at fixed temperature. The solids are pure; y mol silicate MSiOₓ₊₂ and z mol free SiO₂ form. gM, gSi, gQ, gS and gO are the standard chemical potentials of MOₓ, Si, SiO₂, silicate and O₂; tau is RT, P is p(O₂)/p°, and muO is the chemical potential of O₂. Om is the Gibbs energy of the solids minus muO times their oxygen content in moles of O₂. dOx and dSil are the standard Gibbs energies of Si + O₂ = SiO₂ and MOₓ + SiO₂ = MSiOₓ₊₂. lnPox and lnPsil are the logarithms of p/p° at which Si coexists with SiO₂, and MOₓ and Si with silicate.

For the temperature dependence, th is the temperature T, and silicate formation from the two oxides has standard enthalpy h0 + c1·th and entropy s0 + c1·log th, with h0, c1, s0 positive.
-/

open Real

namespace SilicateAndSilicaFormationFromAn

/-- Relative to unreacted MOₓ and Si, the potential Om changes by RT[y ln(p_sil/p) + z ln(p_ox/p)] when y mol of silicate and z mol of free SiO₂ form. Here p_sil and p_ox are the oxygen pressures with logarithms lnPsil and lnPox. -/
theorem grand_potential_change_of_silicate_and_silica_formation (gM gSi gO gQ gS tau P y z s x muO Om dOx lnPox dSil lnPsil : ℝ) (htau : 0 < tau)
    (hP : 0 < P) (hy : 0 < y) (hz : 0 < z) (hs : 0 < s) (hx : 0 < x)
    (emuO : muO = gO + tau * log P)
    (eOm : Om = (1 - y) * gM + (s - y - z) * gSi + y * gS + z * gQ - muO * ((1 - y) * x / 2 + y * (x + 2) / 2 + z))
    (edOx : dOx = gQ - gSi - gO) (elnPox : lnPox = dOx / tau) (edSil : dSil = gS - gM - gQ)
    (elnPsil : lnPsil = (dOx + dSil) / tau) :
    Om - ((1 - 0) * gM + (s - 0 - 0) * gSi + 0 * gS + 0 * gQ - (gO + tau * log P) * ((1 - 0) * x / 2 + 0 * (x + 2) / 2 + 0)) = tau * (y * (lnPsil - log P) + z * (lnPox - log P)) := by
  subst elnPsil edSil elnPox edOx eOm emuO
  field_simp
  ring

/-- For a reaction with the constant heat capacity change c1, the derivative of ΔG/T with respect to temperature is −ΔH/T², where ΔH is the reaction enthalpy at that temperature. -/
theorem gibbs_helmholtz_for_constant_heat_capacity_change (th h0 c1 s0 : ℝ) (hth : 0 < th) (hh0 : 0 < h0) (hc1 : 0 < c1) (hs0 : 0 < s0) :
    deriv (fun th ↦ (h0 + c1 * th - th * (s0 + c1 * log th)) / th) th = (-(h0 + c1 * th)) / th ^ 2 := by
  have hder : HasDerivAt (fun th ↦ (h0 + c1 * th - th * (s0 + c1 * log th)) / th) _ th :=
    ((((hasDerivAt_id' _).const_mul c1).const_add h0).fun_sub ((hasDerivAt_id' _).fun_mul ((((hasDerivAt_id' _).log (by positivity)).const_mul c1).const_add s0))).fun_div (hasDerivAt_id' _) (by positivity)
  rw [hder.deriv]
  field_simp
  ring

end SilicateAndSilicaFormationFromAn
